import Mathlib

/-!
# Strong-coupling energy of the Lieb–Liniger Bose gas from a constant solution

Bosons of mass m and line density n interact through (ħ²c/m)δ(zᵢ − zⱼ), with c > 0. Their ground state fills wave numbers |q| ≤ Q with density f(q/Q)/2π, where f solves the Love–Lieb equation on [−1, 1]. In the theorems, k is κ = c/Q and g is the coupling γ = c/n. The energy per particle is ħ²n²e/2m. With the moments M₀ = ∫f dx and M₂ = ∫x²f dx, the Lieb–Liniger relations γ = 2πκ/M₀ and e = 4π²M₂/M₀³ are taken as known.

For large κ the kernel of the equation is approximated by the constant 1/(πκ). The solution is then the constant f = 1/(1 − 2/(πκ)), with M₀ = 2f and M₂ = 2f/3. The theorems give the algebra leading from these moments to γ and e in this approximation.
-/

open Real

namespace StrongCouplingEnergyOfTheLieb

/-- For κ > 0 and 1 − 2/(πκ) ≠ 0, the moment M₀ = 2/(1 − 2/(πκ)) of the constant solution gives the coupling γ = 2πκ/M₀ = πκ − 2. -/
theorem coupling_of_constant_solution (k : ℝ) (hk : 0 < k) (hne : 2 / (1 - 2 / (π * k)) ≠ 0) (hne1 : 1 - 2 / (π * k) ≠ 0) :
    2 * π * k / (2 / (1 - 2 / (π * k))) = π * k - 2 := by
  field_simp

/-- For γ > 0, the moments M₀ = 2(γ + 2)/γ and M₂ = 2(γ + 2)/(3γ) of the constant f = (γ + 2)/γ give the dimensionless energy e = 4π²M₂/M₀³ = (π²/3)(γ/(γ + 2))². -/
theorem energy_of_constant_solution (g : ℝ) (hg : 0 < g) :
    4 * π ^ 2 * (2 * (g + 2) / (3 * g)) / (2 * (g + 2) / g) ^ 3 = π ^ 2 / 3 * (g / (g + 2)) ^ 2 := by
  field_simp
  ring

end StrongCouplingEnergyOfTheLieb
